import Mathlib

/-!
# Capillary deflection of two resist lines by a receding rinse liquid

Two clamped elastic lines (height HH, width WW, gap S, Young's modulus EE, Poisson ratio nn) bend as small-slope, plane-strain beams of stiffness Dsym = DD = EE·WW³/(12(1−nn²)). Liquid between them (surface tension γ, contact angle θ) reaches height hh = eta·HH; ep = 1−eta. Its uniform pressure deficit pp deflects each tip by pp·HH⁴·ff/(8·DD), where ff = eta³(4−eta)/3.

The contact-line force γ·sinθ adds the tip deflection γ·sinθ·hh²(3·HH−hh)/(6·DD). At deficit p₀ = 2γ·cosθ/S, the ratio of line-force to pressure deflection is r = 2·ss·(3·HH−hh)/(hh(4·HH−hh)), with ss = S·tanθ; the quadratic crossPoly vanishes where r = 1.

With gap narrowing, uu is the gap fraction closed at the contact line, and closure that at the tips. The deficit becomes p₀/(1−uu), and equilibrium requires uu(1−uu) = Λ·eta⁴ = x, where Λ = p₀·HH⁴/(4·DD·S); q = √(1−4x).
-/

open Real

namespace CapillaryDeflectionOfTwoResistLines

/-- At fill height hh = eta·HH, the pressure-induced tip deflection pp·hh³(4·HH−hh)(1−nn²)/(2·EE·WW³) equals the full-space deflection pp·HH⁴/(8·Dsym) times the fill factor ff. -/
theorem tip_deflection_eq_full_deflection_mul_fill_factor (HH pp EE WW eta nn Dsym ff : ℝ) (hHH : 0 < HH) (hpp : 0 < pp) (hEE : 0 < EE)
    (hWW : 0 < WW) (heta : 0 < eta) (hnn : 0 < nn) (hne : 12 * (1 - nn ^ 2) ≠ 0)
    (hne1 : 8 * Dsym ≠ 0) (eDsym : Dsym = EE * WW ^ 3 / (12 * (1 - nn ^ 2)))
    (eff : ff = eta ^ 3 * (4 - eta) / 3) :
    pp * (eta * HH) ^ 3 * (4 * HH - eta * HH) * (1 - nn ^ 2) / (2 * EE * WW ^ 3) = pp * HH ^ 4 / (8 * Dsym) * ff := by
  subst eff eDsym
  field_simp
  ring

/-- Written in the relative drop ep = 1−eta of the liquid level, the fill factor is exactly 1 − 8·ep/3 + 2·ep² − ep⁴/3. -/
theorem fill_factor_in_terms_of_level_drop (ep : ℝ) (hep : 0 < ep) :
    (1 - ep) ^ 3 * (4 - (1 - ep)) / 3 = 1 - 8 * ep / 3 + 2 * ep ^ 2 - ep ^ 4 / 3 := by
  ring

/-- The line height HH times the slope pp·(eta·HH)³/(6·DD) at the contact line equals the full-space deflection times 4·eta³/3, the leading term of the fill factor at low fill. -/
theorem height_mul_slope_eq_leading_low_fill_term (HH DD pp eta : ℝ) (hHH : 0 < HH) (hDD : 0 < DD) (hpp : 0 < pp) (heta : 0 < eta) :
    HH * pp * (eta * HH) ^ 3 / (6 * DD) = pp * HH ^ 4 / (8 * DD) * 4 * eta ^ 3 / 3 := by
  ring

/-- The factor hh²(3·HH−hh) in the tip deflection due to the contact-line force has derivative 3·hh·(2·HH−hh) with respect to the contact-line height hh. -/
theorem deriv_line_force_height_factor (hh HH : ℝ) (hhh : 0 < hh) (hHH : 0 < HH) :
    deriv (fun hh ↦ hh ^ 2 * (3 * HH - hh)) hh = 3 * hh * (2 * HH - hh) := by
  have hder : HasDerivAt (fun hh ↦ hh ^ 2 * (3 * HH - hh)) _ hh :=
    ((hasDerivAt_id' _).fun_pow 2).fun_mul ((hasDerivAt_id' _).const_sub (3 * HH))
  rw [hder.deriv]
  ring

/-- The numerator minus the denominator of the ratio r of line-force to pressure deflection is the quadratic crossPoly = hh² − (4·HH+2·ss)·hh + 6·ss·HH. -/
theorem line_force_ratio_numerator_sub_denominator (hh HH ss crossPoly : ℝ) (hhh : 0 < hh) (hHH : 0 < HH) (hss : 0 < ss)
    (ecrossPoly : crossPoly = hh ^ 2 - (4 * HH + 2 * ss) * hh + 6 * ss * HH) :
    2 * ss * (3 * HH - hh) - hh * (4 * HH - hh) = crossPoly := by
  subst ecrossPoly
  ring

/-- For a full space, hh = HH, the quadratic for the crossover between line force and pressure takes the value HH·(4·ss−3·HH). -/
theorem crossover_quadratic_at_full_filling (HH ss : ℝ) (hHH : 0 < HH) (hss : 0 < ss) :
    HH ^ 2 - (4 * HH + 2 * ss) * HH + 6 * ss * HH = HH * (4 * ss - 3 * HH) := by
  ring

/-- If the open fraction of the gap at the contact line is (1+q)/2, the product of the closed and open fractions is (1−q²)/4. -/
theorem closed_mul_open_gap_fraction (q : ℝ) (hq : 0 < q) :
    (1 - (1 + q) / 2) * ((1 + q) / 2) = (1 - q ^ 2) / 4 := by
  ring

/-- With Λ written as uu(1−uu)/eta⁴, the fraction Λ·ff/(1−uu) of the gap closed at the tips equals uu(4−eta)/(3·eta). -/
theorem tip_closure_from_contact_line_closure (eta uu closure ff : ℝ) (heta : 0 < eta) (huu : 0 < uu) (hne : 1 - uu ≠ 0)
    (eclosure : closure = uu * (4 - eta) / (3 * eta)) (eff : ff = eta ^ 3 * (4 - eta) / 3) :
    uu * (1 - uu) / eta ^ 4 * ff / (1 - uu) = closure := by
  subst eff eclosure
  field_simp

/-- When half the gap is closed at the contact line (uu = 1/2), the fraction left open at the tips is 7(eta−4/7)/(6·eta). -/
theorem open_tip_gap_at_half_contact_line_closure (eta : ℝ) (heta : 0 < eta) :
    1 - 1 / 2 * (4 - eta) / (3 * eta) = 7 * (eta - 4 / 7) / (6 * eta) := by
  field_simp
  ring

end CapillaryDeflectionOfTwoResistLines
